import Mathlib

/-!
# Long-wave form of the Newton operator for self-consistent potentials in insulators and metals

Consider self-consistent iteration of the electronic potential in a periodic cell, in Hartree atomic units, with fixed ions and electron number. Linear response is assumed, with the Hartree kernel v = 4π(−∇²)⁻¹ alone. With independent-particle response χ₀ and residual R = V_out − V_in, the Newton step δV obeys (1 − vχ₀)δV = R. Applying −∇² gives AδV = −∇²R, where A = −∇²(1 − vχ₀). On a plane wave of wavenumber q > 0 in a uniform medium, v becomes 4π/q² and A becomes multiplication by q²(1 − (4π/q²)χ₀).

Two long-wave models are assumed. For an insulator, χ₀ = −(ee − 1)q²/(4π), where ee is the high-frequency dielectric constant ε∞. For a metal, χ₀ = −bb, where bb is the density of states per volume at the Fermi level, D(E_F). The theorems are the algebraic steps of inserting these models.
-/

open Real

namespace LongWaveFormOfTheNewton

/-- For positive q and ee, inserting the insulator response χ₀ = −(ee − 1)q²/(4π) into q²(1 − (4π/q²)χ₀) gives ee·q², the dielectric constant times the squared wavenumber. -/
theorem insulator_newton_multiplier_eq_dielectric_const_mul_q_sq (q ee : ℝ) (hq : 0 < q) (hee : 0 < ee) :
    q ^ 2 * (1 - 4 * π / q ^ 2 * ((-(ee - 1)) * q ^ 2 / (4 * π))) = ee * q ^ 2 := by
  field_simp
  ring

/-- For positive q and bb, inserting the metallic response χ₀ = −bb into q²(1 − (4π/q²)χ₀) gives q² + 4π·bb, the squared wavenumber plus 4π times the density of states per volume at the Fermi level. -/
theorem metal_newton_multiplier_eq_q_sq_add_four_pi_dos (q bb : ℝ) (hq : 0 < q) (hbb : 0 < bb) :
    q ^ 2 * (1 - 4 * π / q ^ 2 * (-bb)) = q ^ 2 + 4 * π * bb := by
  field_simp
  ring

end LongWaveFormOfTheNewton
